import Mathlib

/-!
# Melt fronts in two mould cavities: separate gates and trapped air

An incompressible, isothermal compound fills two slit cavities of heights H and H2 in lubrication flow under a common gauge pressure P.

In the first theorem the compound is Newtonian and the cavities are vented and initially empty. Each is fed through its own initially full gate slit of height g and length l, as wide as the cavity. A front at distance L in a cavity of height h then obeys (L/h)² + 2·L·l·h/g³ = Λ², where Λ depends on the pressure history and is the same for both cavities.

In the second theorem a cavity is sealed at its far end and holds an isothermal ideal gas, initially at ambient absolute pressure pₐ. Here x is the filled fraction of the cavity length and k = pₐ/P, with P constant. By Boyle's law the gauge back pressure is pₐ·x/(1 − x).
-/

open Real

namespace MeltFrontsInTwoMouldCavities

/-- At the length L = 2·l·H²·H2²/(g³·(H + H2)), the expression (L/h)² + 2·L·l·h/g³ has the same value for h = H and h = H2: their ratio is 1. This is the condition for the two Newtonian fronts to be level. -/
theorem gated_fronts_level_length_gives_equal_front_law_values (H H2 l g : ℝ) (hH : 0 < H) (hH2 : 0 < H2) (hl : 0 < l) (hg : 0 < g) :
    ((2 * l * H ^ 2 * H2 ^ 2 / (g ^ 3 * (H + H2)) / H) ^ 2 + 2 * (2 * l * H ^ 2 * H2 ^ 2 / (g ^ 3 * (H + H2))) * l * H / g ^ 3) / ((2 * l * H ^ 2 * H2 ^ 2 / (g ^ 3 * (H + H2)) / H2) ^ 2 + 2 * (2 * l * H ^ 2 * H2 ^ 2 / (g ^ 3 * (H + H2))) * l * H2 / g ^ 3) = 1 := by
  field_simp
  ring

/-- For x ≠ 1, the factor 1 − k·x/(1 − x) by which the trapped gas multiplies the driving pressure equals (1/(1 + k) − x)·(1 + k)/(1 − x). Here 1/(1 + k) is the stall position, the filled fraction at which the factor vanishes. -/
theorem trapped_gas_pressure_factor_in_terms_of_stall_position (x k : ℝ) (hx : 0 < x) (hk : 0 < k) (hne : 1 - x ≠ 0) :
    1 - k * x / (1 - x) = (1 / (1 + k) - x) * (1 + k) / (1 - x) := by
  field_simp
  ring

end MeltFrontsInTwoMouldCavities
